import Mathlib

/-!
# Two identities for the Chebyshev expansion of the propagator

A time-independent Hermitian Hamiltonian has its spectrum in an interval of width ΔE. Shifting and rescaling it gives Hₛ with spectrum in [−1, 1]. The propagator for time t is expanded in Chebyshev polynomials Tₙ(Hₛ), with coefficients proportional to the Bessel functions Jₙ(R), where R = ΔE·t/(2ħ).

For n > R, the bound on |Jₙ(R)| contains the factor exp(−R·g(η)), where g(η) = η cosh η − sinh η and η > 0 satisfies cosh η = n/R. The variable et is η.

The norm of Tₙ(Hₛ) is bounded using polynomials Aₙ = Tₙ and Wₙ, defined by A₀ = 1, W₀ = 0, Aₙ₊₁ = xAₙ − (1 − x²)Wₙ and Wₙ₊₁ = Aₙ + xWₙ. Here x is a real number standing in for Hₛ, and Aa and Ww are the values of Aₙ and Wₙ at x.
-/

open Real

namespace TwoIdentitiesForTheChebyshevExpansion

/-- For η > 0, the function g(η) = η cosh η − sinh η in the decay exponent has the derivative η sinh η with respect to η. -/
theorem decay_exponent_deriv_eq_eta_mul_sinh (et : ℝ) (het : 0 < et) :
    deriv (fun et ↦ et * cosh et - sinh et) et = et * sinh et := by
  have hder : HasDerivAt (fun et ↦ et * cosh et - sinh et) _ et :=
    ((hasDerivAt_id' _).fun_mul (hasDerivAt_id' _).cosh).fun_sub (hasDerivAt_id' _).sinh
  rw [hder.deriv]
  ring

/-- For positive real x, Aₙ and Wₙ, the step Aₙ₊₁ = xAₙ − (1 − x²)Wₙ, Wₙ₊₁ = Aₙ + xWₙ leaves the quantity Aₙ² + (1 − x²)Wₙ² unchanged. -/
theorem chebyshev_step_preserves_quadratic_form (x Aa Ww : ℝ) (hx : 0 < x) (hAa : 0 < Aa) (hWw : 0 < Ww) :
    (x * Aa - (1 - x ^ 2) * Ww) ^ 2 + (1 - x ^ 2) * (Aa + x * Ww) ^ 2 = Aa ^ 2 + (1 - x ^ 2) * Ww ^ 2 := by
  ring

end TwoIdentitiesForTheChebyshevExpansion
